import Mathlib

/-!
# Sensitivity of a heterodyne receiver's inferred noise in a two-temperature calibration

A heterodyne receiver measures both quadratures of a microwave mode and adds noise to each. It is calibrated with a matched thermal load at two temperatures, where the load's quadrature variance is sa (first run) and sb (second run), in units where the vacuum variance is 1/2. Signal and noise are uncorrelated, so one channel's mean-square voltage is K(sa + us) in the first run and K(sb + us) in the second. Here us is the added noise variance and K an unknown scale factor, both assumed independent of the load temperature.

The ratio of the second reading to the first, Ys = (sb + us)/(sa + us), eliminates K and gives us = (sb − Ys·sa)/(Ys − 1). To first order, at fixed sa and sb, an error δ ln Ys changes the inferred noise by −A·δ ln Ys, with sensitivity coefficient A = (sa + us)(sb + us)/(sb − sa).
-/

open Real

namespace SensitivityOfAHeterodyneReceiverS

/-- For positive sa ≠ sb and positive Ys ≠ 1, let u = (sb − Ys·sa)/(Ys − 1) be the inferred noise variance. Then Ys times the derivative of u with respect to Ys, at fixed sa and sb, equals −(sa + u)(sb + u)/(sb − sa). -/
theorem inferred_noise_derivative_wrt_log_ratio (sa sb Ys : ℝ) (hsa : 0 < sa) (hsb : 0 < sb) (hYs : 0 < Ys) (hne : Ys - 1 ≠ 0)
    (hne1 : sb - sa ≠ 0) :
    Ys * deriv (fun Ys ↦ (sb - Ys * sa) / (Ys - 1)) Ys = (-(sa + (sb - Ys * sa) / (Ys - 1))) * (sb + (sb - Ys * sa) / (Ys - 1)) / (sb - sa) := by
  have hder : HasDerivAt (fun Ys ↦ (sb - Ys * sa) / (Ys - 1)) _ Ys :=
    (((hasDerivAt_id' _).mul_const sa).const_sub sb).fun_div ((hasDerivAt_id' _).sub_const 1) hne
  rw [hder.deriv]
  field_simp
  ring

/-- For positive load variances sa ≠ sb and positive noise variance us, the sensitivity coefficient (sa + us)(sb + us)/(sb − sa) equals (sa + us)(1 + (sa + us)/(sb − sa)). -/
theorem sensitivity_coefficient_in_terms_of_load_variance_gap (us sa sb : ℝ) (hus : 0 < us) (hsa : 0 < sa) (hsb : 0 < sb) (hne : sb - sa ≠ 0) :
    (sa + us) * (sb + us) / (sb - sa) = (sa + us) * (1 + (sa + us) / (sb - sa)) := by
  field_simp
  ring

end SensitivityOfAHeterodyneReceiverS
